import Mathlib

/-!
# Locating a gate breakdown spot from source and drain currents

A transistor channel of length l and uniform total resistance Rc has one breakdown spot at distance x from the source end. Source and drain, with access resistances Rs and Rd, are at the same potential. Flow is one-dimensional, resistances are independent of current, and the breakdown current leaves only through source and drain.

Write u = x/l, a = Rs/Rc and b = Rd/Rc. Equal voltage drops along both branches give the fraction of the current leaving through the drain, f = (a + u)/(1 + a + b), which is taken as the starting point. Further, s = a + b is the total access resistance relative to Rc, and r = a/(a + b) is the source's share of it. The crossover length q = (Rs + Rd)·l/Rc is the length of channel whose resistance equals Rs + Rd, so s = q/l.
-/

open Real

namespace LocatingAGateBreakdownSpotFrom

/-- The drain fraction equals (u + s·r)/(1 + s) with s = a + b and r = a/(a + b). It is the mean of the relative position u and the source's share r of the access resistance, with weights 1 and s. -/
theorem drain_fraction_is_weighted_mean (a b u f : ℝ) (ha : 0 < a) (hb : 0 < b) (hu : 0 < u) (ef : f = (a + u) / (1 + a + b)) :
    (u + (a + b) * (a / (a + b))) / (1 + (a + b)) = f := by
  subst ef
  field_simp
  ring

/-- With no access resistance (s = 0), the drain fraction equals the relative position u of the spot. -/
theorem drain_fraction_eq_position_without_access_resistance (u r : ℝ) (hu : 0 < u) (hr : 0 < r) :
    (u + 0 * r) / (1 + 0) = u := by
  ring

/-- At fixed u and r, the derivative of the drain fraction with respect to s at s = 0 is r − u. -/
theorem drain_fraction_slope_in_total_access_resistance_at_zero (u r : ℝ) (hu : 0 < u) (hr : 0 < r) :
    deriv (fun s ↦ (u + s * r) / (1 + s)) 0 = r - u := by
  have hder : HasDerivAt (fun s ↦ (u + s * r) / (1 + s)) _ 0 :=
    (((hasDerivAt_id' _).mul_const r).const_add u).fun_div ((hasDerivAt_id' _).const_add 1) (by positivity)
  rw [hder.deriv]
  ring

/-- At fixed u and b, the derivative of the drain fraction with respect to the relative source resistance a at a = 0 is (1 + b − u)/(1 + b)². -/
theorem drain_fraction_slope_in_source_resistance_at_zero (b u : ℝ) (hb : 0 < b) (hu : 0 < u) (hne : 1 + 0 + b ≠ 0) :
    deriv (fun a ↦ (a + u) / (1 + a + b)) 0 = (1 + b - u) / (1 + b) ^ 2 := by
  have hder : HasDerivAt (fun a ↦ (a + u) / (1 + a + b)) _ 0 :=
    ((hasDerivAt_id' _).add_const u).fun_div (((hasDerivAt_id' _).const_add 1).add_const b) (by positivity)
  rw [hder.deriv]
  ring

/-- At fixed u and a, the derivative of the drain fraction with respect to the relative drain resistance b at b = 0 is −(a + u)/(1 + a)². -/
theorem drain_fraction_slope_in_drain_resistance_at_zero (a u : ℝ) (ha : 0 < a) (hu : 0 < u) (hne : 1 + a + 0 ≠ 0) :
    deriv (fun b ↦ (a + u) / (1 + a + b)) 0 = (-(a + u)) / (1 + a) ^ 2 := by
  have hder : HasDerivAt (fun b ↦ (a + u) / (1 + a + b)) _ 0 :=
    (hasDerivAt_const _ (a + u)).fun_div ((hasDerivAt_id' _).const_add (1 + a)) (by positivity)
  rw [hder.deriv]
  ring

/-- The position l·f, read from the drain fraction as if there were no access resistance, minus the true position l·u equals l·q·(r − u)/(l + q). -/
theorem position_bias_from_neglecting_access_resistance (q l u r : ℝ) (hq : 0 < q) (hl : 0 < l) (hu : 0 < u) (hr : 0 < r) :
    l * ((u + r * q / l) / (1 + q / l) - u) = l * q * (r - u) / (l + q) := by
  field_simp
  ring

/-- At a = 1 + b, the fraction 1 − f leaving through the source is half its value at a = 0, for the same u and b. -/
theorem source_fraction_halved_at_source_resistance_crossover (b u : ℝ) (hb : 0 < b) (hu : 0 < u) (hne : 1 + 0 + b ≠ 0) :
    1 - (1 + b + u) / (1 + (1 + b) + b) = (1 - (0 + u) / (1 + 0 + b)) / 2 := by
  field_simp
  ring

/-- At b = 1 + a, the drain fraction is half its value at b = 0, for the same u and a. -/
theorem drain_fraction_halved_at_drain_resistance_crossover (a u : ℝ) (ha : 0 < a) (hu : 0 < u) (hne : 1 + a + 0 ≠ 0) :
    (a + u) / (1 + a + (1 + a)) = (a + u) / (1 + a + 0) / 2 := by
  field_simp
  ring

/-- At u = a, the expression for the drain fraction is twice its value at the source end u = 0. -/
theorem drain_fraction_twice_source_end_value (a b : ℝ) (ha : 0 < a) (hb : 0 < b) :
    (a + a) / (1 + a + b) = 2 * ((a + 0) / (1 + a + b)) := by
  ring

/-- At u = 1 − b, the expression for the source fraction 1 − f is twice its value at the drain end u = 1. -/
theorem source_fraction_twice_drain_end_value (a b : ℝ) (ha : 0 < a) (hb : 0 < b) :
    1 - (a + (1 - b)) / (1 + a + b) = 2 * (1 - (a + 1) / (1 + a + b)) := by
  field_simp
  ring

end LocatingAGateBreakdownSpotFrom
